import Mathlib

/-!
# Transmission through two orbitals in series between two leads

Non-interacting electrons cross two orbitals in series, with hopping ts and detuning Δ. The two levels lie at ±lam about their mean energy, where lam = √(ts²+Δ²/4). Each orbital couples to its own lead through an energy-independent self-energy −i·gs/2.

With ε the electron energy measured from the mean, the scaled energy is x = 2ε/gs, the scaled hopping u = 2·ts/gs, the scaled detuning d = Δ/gs and the scaled level splitting s = 2·lam/gs = √(u²+d²). In midpoint_transmission_invariant_under_hopping_inversion alone, s denotes the scaled hopping instead.

The transmission per spin, obtained from the trace formula, is taken as a premise:

T = 4u²/((x²+1−s²)²+4s²) = gs²·ts²/(A²+B·gs²/2+gs⁴/16),

where A = ε²−lam² and B = ε²+lam². The midpoint transmission Tz is its value at x = 0. The theorems are algebraic identities for these expressions.
-/

open Real

namespace TransmissionThroughTwoOrbitalsInSeries

/-- At x = 0, with s² = d² + u², the transmission reduces to Tz = 4u²/(1 + d² + u²)². -/
theorem transmission_at_midpoint (u d Tz : ℝ) (hu : 0 < u) (hd : 0 < d)
    (hne : (0 ^ 2 + 1 - d ^ 2 - u ^ 2) ^ 2 + 4 * (d ^ 2 + u ^ 2) ≠ 0)
    (eTz : Tz = 4 * u ^ 2 / (1 + d ^ 2 + u ^ 2) ^ 2) :
    4 * u ^ 2 / ((0 ^ 2 + 1 - d ^ 2 - u ^ 2) ^ 2 + 4 * (d ^ 2 + u ^ 2)) = Tz := by
  subst eTz
  ring

/-- At the scaled hopping u = √(1 + d²), the midpoint transmission equals 1/(1 + d²). -/
theorem midpoint_transmission_at_crossover_hopping (d : ℝ) (hd : 0 < d) :
    4 * (√(1 + d ^ 2)) ^ 2 / (1 + d ^ 2 + (√(1 + d ^ 2)) ^ 2) ^ 2 = 1 / (1 + d ^ 2) := by
  field_simp
  rw [Real.sq_sqrt (by positivity)]
  ring

/-- Replacing the scaled hopping, here called s, by (1 + d²)/s leaves the midpoint transmission unchanged. -/
theorem midpoint_transmission_invariant_under_hopping_inversion (d s : ℝ) (hd : 0 < d) (hs : 0 < s) :
    4 * ((1 + d ^ 2) / s) ^ 2 / (1 + d ^ 2 + ((1 + d ^ 2) / s) ^ 2) ^ 2 = 4 * s ^ 2 / (1 + d ^ 2 + s ^ 2) ^ 2 := by
  field_simp
  ring

/-- At the scaled detuning d = √(1 + u²), the midpoint transmission is one quarter of its value at zero detuning and the same hopping. -/
theorem midpoint_transmission_quartered_at_crossover_detuning (u : ℝ) (hu : 0 < u) (hne : (1 + 0 ^ 2 + u ^ 2) ^ 2 ≠ 0) :
    4 * u ^ 2 / (1 + (√(1 + u ^ 2)) ^ 2 + u ^ 2) ^ 2 = 4 * u ^ 2 / (1 + 0 ^ 2 + u ^ 2) ^ 2 / 4 := by
  field_simp
  rw [Real.sq_sqrt (by positivity)]
  ring

/-- In powers of the scaled energy x, the denominator of the transmission is (1 + s²)² − 2(s² − 1)x² + x⁴. -/
theorem transmission_denominator_in_powers_of_energy (x s : ℝ) (hs : 0 < s) :
    (x ^ 2 + 1 - s ^ 2) ^ 2 + 4 * s ^ 2 = (1 + s ^ 2) ^ 2 - 2 * (s ^ 2 - 1) * x ^ 2 + x ^ 4 := by
  ring

/-- At the scaled level splitting s = 1, the transmission takes the flat-topped form u²/(1 + x⁴/4). -/
theorem flat_topped_line_shape_at_unit_splitting (x u : ℝ) (hu : 0 < u) (hne : (x ^ 2 + 1 - 1 ^ 2) ^ 2 + 4 * 1 ^ 2 ≠ 0)
    (hne1 : 1 + x ^ 4 / 4 ≠ 0) :
    4 * u ^ 2 / ((x ^ 2 + 1 - 1 ^ 2) ^ 2 + 4 * 1 ^ 2) = u ^ 2 / (1 + x ^ 4 / 4) := by
  field_simp
  ring

/-- When the electron energy lies on one of the two levels, so that A = 0 and B = 2·lam², the transmission equals ts²/(lam² + gs²/16). -/
theorem transmission_on_a_level (gs ts lam : ℝ) (hgs : 0 < gs) (hts : 0 < ts) (hlam : 0 < lam)
    (hne : 0 ^ 2 + 2 * lam ^ 2 * gs ^ 2 / 2 + gs ^ 4 / 16 ≠ 0) :
    gs ^ 2 * ts ^ 2 / (0 ^ 2 + 2 * lam ^ 2 * gs ^ 2 / 2 + gs ^ 4 / 16) = ts ^ 2 / (lam ^ 2 + gs ^ 2 / 16) := by
  field_simp
  ring

/-- The denominator of the transmission factors as ((x − s)² + 1)((x + s)² + 1). -/
theorem transmission_denominator_factorization (x s : ℝ) (hs : 0 < s) :
    (x ^ 2 + 1 - s ^ 2) ^ 2 + 4 * s ^ 2 = ((x - s) ^ 2 + 1) * ((x + s) ^ 2 + 1) := by
  ring

end TransmissionThroughTwoOrbitalsInSeries
